import Mathlib

/-!
# Dispersion and the tuning leverage of a two-ring Vernier laser

A laser contains two rings with the same propagation constant β(ω) but different circumferences. It starts where a line of each ring coincides; the frequency nu is measured from there. β is expanded to second order, with b1 = dβ/dω and b2 = d²β/dω² at the start, and L is a ring's circumference. A ring line satisfies ν + kν² = y, where k = π·b2/b1 and y is the line's frequency without dispersion. The solution that vanishes with y is ν = 2y/(1 + √(1 + 4ky)).

The local free spectral ranges 1/(b1·L) are f for ring 1 and f + d for ring 2. A frequency-independent phase in ring 1 moves its original line from y = 0 to y = d, and the laser hops to the coincidence at y = f + d. The tuning leverage is the hop divided by the shift of the original line, both as frequencies ν.
-/

open Real

namespace DispersionAndTheTuningLeverageOf

/-- The round-trip phase relative to the starting frequency, divided by 2π·b1·L, equals ν + (π·b2/b1)ν². -/
theorem round_trip_phase_div_eq_nu_add_quadratic (b1 b2 L nu : ℝ) (hb1 : 0 < b1) (hb2 : 0 < b2) (hL : 0 < L) (hnu : 0 < nu) :
    (b1 * 2 * π * nu + b2 * (2 * π * nu) ^ 2 / 2) * L / (2 * π * b1 * L) = nu + π * b2 / b1 * nu ^ 2 := by
  field_simp

/-- The derivative of a ring line's frequency with respect to k, at k = 0, is −y². -/
theorem deriv_line_frequency_at_zero_dispersion (y : ℝ) (hy : 0 < y) (hne : 1 + √(1 + 4 * 0 * y) ≠ 0) :
    deriv (fun k ↦ 2 * y / (1 + √(1 + 4 * k * y))) 0 = -y ^ 2 := by
  have hder : HasDerivAt (fun k ↦ 2 * y / (1 + √(1 + 4 * k * y))) _ 0 :=
    (hasDerivAt_const _ (2 * y)).fun_div ((((((hasDerivAt_id' _).const_mul 4).mul_const y).const_add 1).sqrt (by positivity)).const_add 1) (by positivity)
  rw [hder.deriv]
  simp
  ring

/-- At k = 0, the tuning leverage equals the free spectral range of ring 2 divided by the difference of the two free spectral ranges. -/
theorem leverage_at_zero_dispersion (f d : ℝ) (hf : 0 < f) (hd : 0 < d) (hne : 2 * d / (1 + √(1 + 4 * 0 * d)) ≠ 0)
    (hne1 : 1 + √(1 + 4 * 0 * (f + d)) ≠ 0) (hne2 : 1 + √(1 + 4 * 0 * d) ≠ 0) :
    2 * (f + d) / (1 + √(1 + 4 * 0 * (f + d))) / (2 * d / (1 + √(1 + 4 * 0 * d))) = (f + d) / d := by
  field_simp
  ring

/-- The derivative of the tuning leverage with respect to k, at k = 0, is −f(f + d)/d. -/
theorem deriv_leverage_at_zero_dispersion (f d : ℝ) (hf : 0 < f) (hd : 0 < d) (hne : 2 * d / (1 + √(1 + 4 * 0 * d)) ≠ 0)
    (hne1 : 1 + √(1 + 4 * 0 * (f + d)) ≠ 0) (hne2 : 1 + √(1 + 4 * 0 * d) ≠ 0) :
    deriv (fun k ↦ 2 * (f + d) / (1 + √(1 + 4 * k * (f + d))) / (2 * d / (1 + √(1 + 4 * k * d)))) 0 = (-f) * (f + d) / d := by
  have hder : HasDerivAt (fun k ↦ 2 * (f + d) / (1 + √(1 + 4 * k * (f + d))) / (2 * d / (1 + √(1 + 4 * k * d)))) _ 0 :=
    ((hasDerivAt_const _ (2 * (f + d))).fun_div ((((((hasDerivAt_id' _).const_mul 4).mul_const (f + d)).const_add 1).sqrt (by positivity)).const_add 1) (by positivity)).fun_div ((hasDerivAt_const _ (2 * d)).fun_div ((((((hasDerivAt_id' _).const_mul 4).mul_const d).const_add 1).sqrt (by positivity)).const_add 1) (by positivity)) (by positivity)
  rw [hder.deriv]
  grind

end DispersionAndTheTuningLeverageOf
